import Mathlib

/-!
# Hydrogen coverage isotherm of a Si(001) dimer row and its slope

A Si(001) dimer row is modelled as an infinite chain in equilibrium at temperature T. Each dimer is empty or holds two hydrogen atoms, counted as one particle with energy e and chemical potential μ. Neighbouring particles have pair energy w (negative for attraction).

Symbols: x = (μ − e − w)/(2kT), g = w/kT and S = √(sinh²x + exp g). The transfer matrix eigenvalues λ± = exp(x)·(cosh x ± S) are taken as given, and rho = λ₋/λ₊ = (cosh x − S)/(cosh x + S). The coverage, the fraction of occupied dimers, is taken to be kT ∂ln λ₊/∂μ; f = (1 + sinh x/S)/2 is its closed form. Derivatives are with respect to x at fixed g, so at fixed T, e and w, half the x-derivative equals kT ∂/∂μ. The theorems assume nonzero denominators.
-/

open Real

namespace HydrogenCoverageIsothermOfASi

/-- Half the x-derivative of ln λ₊ = x + ln(cosh x + S) equals the coverage f = (1 + sinh x/S)/2. -/
theorem coverage_eq_half_deriv_log_larger_eigenvalue (x g S f : ℝ) (hne : S ≠ 0) (eS : S = √((sinh x) ^ 2 + exp g))
    (ef : f = (1 + sinh x / S) / 2) :
    deriv (fun x ↦ x + log (cosh x + √((sinh x) ^ 2 + exp g))) x / 2 = f := by
  subst ef eS
  have hder : HasDerivAt (fun x ↦ x + log (cosh x + √((sinh x) ^ 2 + exp g))) _ x :=
    (hasDerivAt_id' _).fun_add (((hasDerivAt_id' _).cosh.fun_add ((((hasDerivAt_id' _).sinh.fun_pow 2).add_const (exp g)).sqrt (by positivity))).log (by positivity))
  rw [hder.deriv]
  field_simp
  ring

/-- Half the x-derivative of the coverage f equals f(1 − f)(1 + rho)/(1 − rho), where rho is the ratio of the smaller to the larger eigenvalue. -/
theorem coverage_slope_in_terms_of_eigenvalue_ratio (x g S f rho : ℝ) (hne : S ≠ 0) (hne1 : cosh x + S ≠ 0)
    (hne2 : √((sinh x) ^ 2 + exp g) ≠ 0) (hne3 : 1 - rho ≠ 0)
    (eS : S = √((sinh x) ^ 2 + exp g)) (ef : f = (1 + sinh x / S) / 2)
    (erho : rho = (cosh x - S) / (cosh x + S)) :
    deriv (fun x ↦ (1 + sinh x / √((sinh x) ^ 2 + exp g)) / 2) x / 2 = f * (1 - f) * (1 + rho) / (1 - rho) := by
  subst erho ef eS
  have hder : HasDerivAt (fun x ↦ (1 + sinh x / √((sinh x) ^ 2 + exp g)) / 2) _ x :=
    (((hasDerivAt_id' _).sinh.fun_div ((((hasDerivAt_id' _).sinh.fun_pow 2).add_const (exp g)).sqrt (by positivity)) hne2).const_add 1).div_const 2
  rw [hder.deriv]
  simp only [Real.sinh_eq, Real.cosh_eq, Real.tanh_eq_sinh_div_cosh]
  field_simp
  ring

/-- Half the x-derivative of the coverage (1 + sinh x/S)/2 equals exp(g)·cosh x/(4S³). -/
theorem coverage_slope_closed_form (x g S : ℝ) (hne : √((sinh x) ^ 2 + exp g) ≠ 0) (hne1 : 4 * S ^ 3 ≠ 0)
    (eS : S = √((sinh x) ^ 2 + exp g)) :
    deriv (fun x ↦ (1 + sinh x / √((sinh x) ^ 2 + exp g)) / 2) x / 2 = exp g * cosh x / (4 * S ^ 3) := by
  subst eS
  have hder : HasDerivAt (fun x ↦ (1 + sinh x / √((sinh x) ^ 2 + exp g)) / 2) _ x :=
    (((hasDerivAt_id' _).sinh.fun_div ((((hasDerivAt_id' _).sinh.fun_pow 2).add_const (exp g)).sqrt (by positivity)) hne).const_add 1).div_const 2
  rw [hder.deriv]
  field_simp
  rw [Real.sq_sqrt (by positivity)]
  ring

end HydrogenCoverageIsothermOfASi
